import Mathlib

/-!
# Pressure profile and pumping speed of a molecular drag channel

A gas is pumped through a straight, wide and shallow channel of constant cross-section, one wide wall of which moves from inlet to outlet. The flow is free-molecular, steady and isothermal, all walls re-emit molecules diffusely, and there is no leakage or outgassing. Drag flow and pressure-driven flow add.

The channel has length el, and x is the distance from the inlet. The drag speed sd is the volume flow at uniform pressure, half the wall speed times the cross-sectional area. cc is the conductance of the whole channel at rest. The throughput q is pressure times volume flow, positive towards the outlet. The pressure is p1 at the inlet, px at x and pout at the outlet. The pumping speed is q/p1, the pressure ratio is pout/p1, and exp(sd/cc) is the zero-flow compression, the pressure ratio at which the throughput vanishes.
-/

open Real

namespace PressureProfileAndPumpingSpeedOf

/-- For the exponential pressure profile, the drag flow minus the return flow driven by the pressure gradient equals the throughput q at every distance x > 0 from the inlet. -/
theorem exponential_pressure_profile_satisfies_flow_equation (x el sd cc q p1 px : ℝ) (hx : 0 < x) (hel : 0 < el) (hsd : 0 < sd) (hcc : 0 < cc)
    (hq : 0 < q) (hp1 : 0 < p1)
    (epx : px = q / sd + (p1 - q / sd) * exp (sd * x / (cc * el))) :
    sd * px - cc * el * deriv (fun x ↦ q / sd + (p1 - q / sd) * exp (sd * x / (cc * el))) x = q := by
  subst epx
  have hder : HasDerivAt (fun x ↦ q / sd + (p1 - q / sd) * exp (sd * x / (cc * el))) _ x :=
    ((((hasDerivAt_id' _).const_mul sd).div_const (cc * el)).exp.const_mul (p1 - q / sd)).const_add (q / sd)
  rw [hder.deriv]
  field_simp
  ring

/-- If the outlet pressure is the value of the exponential profile at the end of the channel, the pumping speed equals the drag speed times (K₀ − K)/(K₀ − 1), where K₀ is the zero-flow compression and K the pressure ratio. -/
theorem pumping_speed_from_pressure_ratio (el sd cc q p1 pout : ℝ) (hel : 0 < el) (hsd : 0 < sd) (hcc : 0 < cc) (hq : 0 < q)
    (hp1 : 0 < p1) (hne : exp (sd / cc) - 1 ≠ 0)
    (epout : pout = q / sd + (p1 - q / sd) * exp (sd * el / (cc * el))) :
    sd * (exp (sd / cc) - pout / p1) / (exp (sd / cc) - 1) = q / p1 := by
  subst epout
  field_simp
  ring

end PressureProfileAndPumpingSpeedOf
